import Mathlib

/-!
# Quantum instanton rate for H + H₂ on a parabolic barrier

The exchange H + H₂ is modelled by one-dimensional motion over the parabolic barrier Vb − mass·w²x²/2. Here mass is the reduced mass, w the barrier's angular frequency, hb is ħ, t is time, and ta = ħβ/2 with β = 1/(k_BT). Cdd and Cff are the delta–delta and flux–flux correlation functions with both dividing surfaces at the barrier top; their closed forms are premises. With th = w·ta (below π in the model), kk = κ = th/sin th is the quantum rate divided by the classical transition-state rate. The quantum instanton approximation freezes Cff/Cdd at t = 0 and replaces Cdd by the Gaussian Cdd(0)·exp(−ΔH²t²/ħ²) of equal initial curvature, giving ΔH = √2·κ/β. Adding (√π − √2)/β to ΔH restores the classical limit. Rk is this shifted instanton rate divided by the quantum rate; its formula in kk is taken as given.
-/

open Real

namespace QuantumInstantonRateForHH

/-- Given their closed forms for the parabolic barrier, the flux–flux correlation function equals the delta–delta correlation function times (hb·w/(2·mass))·sin(w·ta)·cosh(w·t)/(sin²(w·ta) + sinh²(w·t)). -/
theorem flux_correlation_eq_factor_mul_delta_correlation (t mass hb Vb w ta Cdd Cff : ℝ) (hmass : 0 < mass) (hhb : 0 < hb) (hVb : 0 < Vb)
    (hw : 0 < w) (hta : 0 < ta)
    (hne : 2 * π * hb * √((sin (w * ta)) ^ 2 + (sinh (w * t)) ^ 2) ≠ 0)
    (hne1 : 4 * π * (√((sin (w * ta)) ^ 2 + (sinh (w * t)) ^ 2)) ^ 3 ≠ 0)
    (hne2 : (sin (w * ta)) ^ 2 + (sinh (w * t)) ^ 2 ≠ 0)
    (eCdd : Cdd = mass * w * exp ((-2) * ta * Vb / hb) / (2 * π * hb * √((sin (w * ta)) ^ 2 + (sinh (w * t)) ^ 2)))
    (eCff : Cff = w ^ 2 * exp ((-2) * ta * Vb / hb) * sin (w * ta) * cosh (w * t) / (4 * π * (√((sin (w * ta)) ^ 2 + (sinh (w * t)) ^ 2)) ^ 3)) :
    Cff = hb * w / (2 * mass) * sin (w * ta) * cosh (w * t) / ((sin (w * ta)) ^ 2 + (sinh (w * t)) ^ 2) * Cdd := by
  subst eCff eCdd
  field_simp
  rw [Real.sq_sqrt (by positivity)]
  ring

/-- For th > 0 with sin th ≠ 0, the quantum correction factor κ = th/sin th has the derivative (sin th − th·cos th)/sin² th with respect to th. -/
theorem deriv_quantum_correction_factor (th : ℝ) (hth : 0 < th) (hne : sin th ≠ 0) (hne1 : (sin th) ^ 2 ≠ 0) :
    deriv (fun th ↦ th / sin th) th = (sin th - th * cos th) / (sin th) ^ 2 := by
  have hder : HasDerivAt (fun th ↦ th / sin th) _ th :=
    (hasDerivAt_id' _).fun_div (hasDerivAt_id' _).sin hne
  rw [hder.deriv]
  ring

/-- For th > 0, the numerator sin th − th·cos th of dκ/dth has the derivative th·sin th with respect to th. -/
theorem deriv_numerator_of_correction_factor_slope (th : ℝ) (hth : 0 < th) :
    deriv (fun th ↦ sin th - th * cos th) th = th * sin th := by
  have hder : HasDerivAt (fun th ↦ sin th - th * cos th) _ th :=
    (hasDerivAt_id' _).sin.fun_sub ((hasDerivAt_id' _).fun_mul (hasDerivAt_id' _).cos)
  rw [hder.deriv]
  ring

/-- If the ratio of the shifted instanton rate to the quantum rate is Rk = √π·κ/(√2·κ + √π − √2), then the relative error Rk − 1 equals (√π − √2)(κ − 1)/(√2·κ + √π − √2). -/
theorem shifted_instanton_relative_error (kk Rk : ℝ) (hkk : 0 < kk) (hne : √2 * kk + √π - √2 ≠ 0)
    (eRk : Rk = √π * kk / (√2 * kk + √π - √2)) :
    Rk - 1 = (√π - √2) * (kk - 1) / (√2 * kk + √π - √2) := by
  subst eRk
  grind

/-- For κ > 0, the ratio √π·κ/(√2·κ + √π − √2) of the shifted instanton rate to the quantum rate has the derivative √π(√π − √2)/(√2·κ + √π − √2)² with respect to κ. -/
theorem deriv_shifted_instanton_rate_ratio (kk : ℝ) (hkk : 0 < kk) (hne : √2 * kk + √π - √2 ≠ 0)
    (hne1 : (√2 * kk + √π - √2) ^ 2 ≠ 0) :
    deriv (fun kk ↦ √π * kk / (√2 * kk + √π - √2)) kk = √π * (√π - √2) / (√2 * kk + √π - √2) ^ 2 := by
  have hder : HasDerivAt (fun kk ↦ √π * kk / (√2 * kk + √π - √2)) _ kk :=
    ((hasDerivAt_id' _).const_mul (√π)).fun_div ((((hasDerivAt_id' _).const_mul (√2)).add_const (√π)).sub_const (√2)) hne
  rw [hder.deriv]
  ring

end QuantumInstantonRateForHH
